import Mathlib

/-!
# Sulfur burial by passing steps in a nickel deposit

A nickel deposit grows by the passage of steps, which bury adsorbed saccharin molecules and with them one sulfur atom each. Every passing step leaves a clean adsorption site on top. An empty site fills at the constant rate p and an occupied site empties by desorption at the constant rate q, independently of its neighbours.

In the first theorem, t is the time since the last step passed and th is the probability that the site is occupied at that time. The other two theorems concern memoryless passages, where steps arrive at a constant rate r, regardless of the time since the last one. P is the steady-state probability that the site is occupied. For step height a and growth rate v, r = v/a and x = (p + q)a/v. The sulfur concentration, divided by its slow-growth plateau, is then x/(1 + x).
-/

open Real

namespace SulfurBurialByPassingStepsIn

/-- The coverage p/(p + q) · (1 − e^(−(p + q)t)) of a site exposed for the time t changes at the rate of adsorption on empty sites minus the rate of desorption from occupied ones. -/
theorem coverage_after_step_satisfies_rate_equation (p q t th : ℝ) (hp : 0 < p) (hq : 0 < q) (ht : 0 < t)
    (eth : th = p / (p + q) * (1 - exp ((-(p + q)) * t))) :
    deriv (fun t ↦ p / (p + q) * (1 - exp ((-(p + q)) * t))) t = p * (1 - th) - q * th := by
  subst eth
  have hder : HasDerivAt (fun t ↦ p / (p + q) * (1 - exp ((-(p + q)) * t))) _ t :=
    (((hasDerivAt_id' _).const_mul (-(p + q))).exp.const_sub 1).const_mul (p / (p + q))
  rw [hder.deriv]
  field_simp
  ring

/-- At the occupation P = p/(p + q + r), the filling of empty sites balances the loss of occupied sites by desorption and burial. -/
theorem memoryless_occupation_balances_filling_and_loss (p q r P : ℝ) (hp : 0 < p) (hq : 0 < q) (hr : 0 < r) (eP : P = p / (p + q + r)) :
    p * (1 - P) = (q + r) * P := by
  subst eP
  field_simp
  ring

/-- For memoryless passages, the sulfur concentration at one growth rate divided by that at twice the rate, where x is halved, is (2 + x)/(1 + x). -/
theorem memoryless_concentration_ratio_for_doubled_growth_rate (x : ℝ) (hx : 0 < x) :
    x / (1 + x) / (x / 2 / (1 + x / 2)) = (2 + x) / (1 + x) := by
  field_simp

end SulfurBurialByPassingStepsIn
